import Mathlib

/-!
# Unequal excited-state lifetimes in reversible geminate proton recombination

An excited photoacid releases a proton, which diffuses in the Coulomb field of the excited base and can rebind. Acid and base have lifetimes τA and τB, and dd = 1/τA − 1/τB. Q(t) is the probability of finding the excited acid, times exp(t/τB).

The following are taken as given. The Laplace transform of Q is Qhat = 1/(s+dd+kofq), with q = √s; Qhat0 is its value for equal lifetimes. The s-dependent escape rate kofq obeys 1/kofq = 1/ks + Ks·Z, where ks is the dissociation rate constant and Ks the association constant. The transport impedance Z is replaced by its small-s form Zs − q/(4π·Ds^(3/2)), with Zs its value at s=0 and Ds the relative diffusion coefficient. Unequal lifetimes multiply the t^(−3/2) tail of Q by the amplitude factor 1/(1+xs)², where xs is dd divided by the escape rate at s=0.
-/

open Real

namespace UnequalExcitedStateLifetimesInReversible

/-- For xs > 0, the amplitude factor 1/(1 + xs)² equals the linear part 1 − 2·xs plus the remainder xs²(3 + 2·xs)/(1 + xs)². -/
theorem amplitude_factor_eq_linear_part_add_remainder (xs : ℝ) (hxs : 0 < xs) :
    1 / (1 + xs) ^ 2 = 1 - 2 * xs + xs ^ 2 * (3 + 2 * xs) / (1 + xs) ^ 2 := by
  field_simp
  ring

/-- For a positive decay-rate difference dd and nonzero denominators, the transform Qhat equals Qhat0/(1 + dd·Qhat0), where Qhat0 is the transform for equal lifetimes. -/
theorem bound_state_transform_in_terms_of_equal_lifetime_transform (Ds q Ks ks Zs dd kofq Qhat Qhat0 : ℝ) (hDs : 0 < Ds) (hq : 0 < q) (hKs : 0 < Ks)
    (hks : 0 < ks) (hZs : 0 < Zs) (hdd : 0 < dd)
    (hne : 1 / ks + Ks * (Zs - q / (4 * π * (√Ds) ^ 3)) ≠ 0) (hne1 : q ^ 2 + dd + kofq ≠ 0)
    (hne2 : q ^ 2 + kofq ≠ 0) (hne3 : 1 + dd * Qhat0 ≠ 0)
    (ekofq : kofq = 1 / (1 / ks + Ks * (Zs - q / (4 * π * (√Ds) ^ 3))))
    (eQhat : Qhat = 1 / (q ^ 2 + dd + kofq)) (eQhat0 : Qhat0 = 1 / (q ^ 2 + kofq)) :
    Qhat = Qhat0 / (1 + dd * Qhat0) := by
  subst eQhat0 eQhat ekofq
  grind

/-- At fixed s > 0 and with nonzero denominators, the derivative of the transform 1/(s + dd + kofq) with respect to the decay-rate difference dd, taken at dd = 0, is −Qhat0². -/
theorem deriv_bound_state_transform_at_equal_lifetimes (Ds q Ks ks Zs kofq Qhat0 : ℝ) (hDs : 0 < Ds) (hq : 0 < q) (hKs : 0 < Ks) (hks : 0 < ks)
    (hZs : 0 < Zs) (hne : 1 / ks + Ks * (Zs - q / (4 * π * (√Ds) ^ 3)) ≠ 0)
    (hne1 : q ^ 2 + kofq ≠ 0)
    (hne2 : q ^ 2 + 0 + 1 / (1 / ks + Ks * (Zs - q / (4 * π * (√Ds) ^ 3))) ≠ 0)
    (ekofq : kofq = 1 / (1 / ks + Ks * (Zs - q / (4 * π * (√Ds) ^ 3))))
    (eQhat0 : Qhat0 = 1 / (q ^ 2 + kofq)) :
    deriv (fun dd ↦ 1 / (q ^ 2 + dd + 1 / (1 / ks + Ks * (Zs - q / (4 * π * (√Ds) ^ 3))))) 0 = -Qhat0 ^ 2 := by
  subst eQhat0 ekofq
  have hder : HasDerivAt (fun dd ↦ 1 / (q ^ 2 + dd + 1 / (1 / ks + Ks * (Zs - q / (4 * π * (√Ds) ^ 3))))) _ 0 :=
    (hasDerivAt_const _ 1).fun_div (((hasDerivAt_id' _).const_add (q ^ 2)).add_const (1 / (1 / ks + Ks * (Zs - q / (4 * π * (√Ds) ^ 3))))) (by positivity)
  rw [hder.deriv]
  field_simp
  ring

end UnequalExcitedStateLifetimesInReversible
